import Mathlib

/-!
# Current and voltage division at a pinned n-n heterojunction

Two n-type semiconductors, side 1 and side 2, meet at a thin metal-like sheet of interface states. The sheet absorbs every arriving electron, has no external contact, and its Fermi level Fₘ is pinned to both band edges. Transport is steady, emission-limited and carried by electrons with Boltzmann occupation.

ja and jb are the positive saturation current densities of sides 1 and 2. With bulk Fermi levels F₁ and F₂, the applied voltage is V = (F₁ − F₂)/e, and u = exp(eV/kT), where e is the elementary charge, k the Boltzmann constant and T the temperature. Ju is the conventional current density from side 2 to side 1 at this u.

The partial voltages V₁ = (F₁ − Fₘ)/e and V₂ = (Fₘ − F₂)/e enter through exp(eV₁/kT) = 1 + Ju/ja and exp(−eV₂/kT) = 1 − Ju/jb.
-/

open Real

namespace CurrentAndVoltageDivisionAtA

/-- At u = 0, the formula for the current density gives −ja, the saturation current density of side 1 with a negative sign. -/
theorem current_formula_at_u_zero (ja jb : ℝ) (hja : 0 < ja) (hjb : 0 < jb) (hne : jb + ja * 0 ≠ 0) :
    ja * jb * (0 - 1) / (jb + ja * 0) = -ja := by
  field_simp
  ring

/-- If Ju follows the current–voltage formula of the junction, the voltage factor of side 1, 1 + Ju/ja, equals u(ja + jb)/(jb + ja·u). -/
theorem side_one_voltage_factor_from_current (ja jb u Ju : ℝ) (hja : 0 < ja) (hjb : 0 < jb) (hu : 0 < u)
    (eJu : Ju = ja * jb * (u - 1) / (jb + ja * u)) :
    1 + Ju / ja = u * (ja + jb) / (jb + ja * u) := by
  subst eJu
  field_simp
  ring

/-- If Ju follows the current–voltage formula of the junction, the voltage factor of side 2, 1 − Ju/jb, equals (ja + jb)/(jb + ja·u). -/
theorem side_two_voltage_factor_from_current (ja jb u Ju : ℝ) (hja : 0 < ja) (hjb : 0 < jb) (hu : 0 < u)
    (eJu : Ju = ja * jb * (u - 1) / (jb + ja * u)) :
    1 - Ju / jb = (ja + jb) / (jb + ja * u) := by
  subst eJu
  field_simp
  ring

end CurrentAndVoltageDivisionAtA
